import Mathlib

/-!
# Side lengths and energies of a trimer in the London model

Three identical atoms carry one valence electron each. The London model drops overlaps from the norm and keeps only the identity and two-electron interchanges in the energy. Coulomb and exchange terms come from the dimer, whose assumed singlet and triplet curves are D(x² − 2x) and D(ux² − 2vx). Here x = exp(−β(r − rₑ)), r is the distance, D, β, rₑ are positive, and 0 < v < u < 1.

A pair with singlet probability w contributes D(Aw·x² − 2·Bw·x) to the mean energy, where Aw = u + (1 − u)w and Bw = v + (1 − v)w. This contribution has its minimum −D·Bw²/Aw at the side length rₑ + ln(Aw/Bw)/β. The equilateral triangle's doublet energy corresponds to w = 1/2 on each side. Eeq is its lowest value in units of D, measured from the separated atoms.
-/

open Real

namespace SideLengthsAndEnergiesOfA

/-- For positive u, v, w and Bw ≠ 0, the ratio Aw/Bw, which fixes the optimal side length, has derivative (v − u)/Bw² with respect to the singlet probability w. -/
theorem deriv_side_length_ratio_wrt_singlet_probability (u v w Bw : ℝ) (hu : 0 < u) (hv : 0 < v) (hw : 0 < w) (hne : v + (1 - v) * w ≠ 0)
    (hne1 : Bw ^ 2 ≠ 0) (eBw : Bw = v + (1 - v) * w) :
    deriv (fun w ↦ (u + (1 - u) * w) / (v + (1 - v) * w)) w = (v - u) / Bw ^ 2 := by
  subst eBw
  have hder : HasDerivAt (fun w ↦ (u + (1 - u) * w) / (v + (1 - v) * w)) _ w :=
    (((hasDerivAt_id' _).const_mul (1 - u)).const_add u).fun_div (((hasDerivAt_id' _).const_mul (1 - v)).const_add v) hne
  rw [hder.deriv]
  ring

/-- Three sides, each contributing −Bw²/Aw at w = 1/2, add up to the energy Eeq = −3(1 + v)²/(2(1 + u)), in units of D. -/
theorem equilateral_energy_from_three_equal_sides (u v Eeq : ℝ) (hu : 0 < u) (hv : 0 < v) (hne : u + (1 - u) * (1 / 2) ≠ 0)
    (eEeq : Eeq = (-3) * (1 + v) ^ 2 / (2 * (1 + u))) :
    3 * ((-(v + (1 - v) * (1 / 2)) ^ 2) / (u + (1 - u) * (1 / 2))) = Eeq := by
  subst eEeq
  grind

/-- For positive u, v, w with u ≠ 1, the coefficients Aw and Bw of a side's energy satisfy Bw = λ·Aw − μ, where λ = (1 − v)/(1 − u) and μ = (u − v)/(1 − u). -/
theorem attraction_coefficient_affine_in_repulsion_coefficient (u v w Aw Bw : ℝ) (hu : 0 < u) (hv : 0 < v) (hw : 0 < w) (hne : 1 - u ≠ 0)
    (eAw : Aw = u + (1 - u) * w) (eBw : Bw = v + (1 - v) * w) :
    Bw = (1 - v) / (1 - u) * Aw - (u - v) / (1 - u) := by
  subst eBw eAw
  field_simp
  ring

end SideLengthsAndEnergiesOfA
